import Mathlib

/-!
# Hazard rate and mean residual life of gate oxides

A gate oxide that is not repaired survives beyond age t with probability Rr, its reliability. The hazard rate is the negative time derivative of the reliability, divided by the reliability. In the first two theorems, Rr = exp(−b·t²/2) with a constant b > 0. A block of three such oxides with independent lifetimes fails at the first oxide failure, so its reliability is Rr³.

The third theorem concerns a stage of duration d with constant hazard rate lam. Here t is the time since the start of the stage, M is the mean residual life at the end of the stage, and ms is the mean residual life at time t, given by ms = 1/lam + (M − 1/lam)·exp(−lam·(d − t)).
-/

open Real

namespace HazardRateAndMeanResidualLife

/-- An oxide with reliability exp(−b·t²/2) has the hazard rate b·t at age t. -/
theorem hazard_rate_of_single_oxide_eq_b_mul_t (t b Rr : ℝ) (ht : 0 < t) (hb : 0 < b) (eRr : Rr = exp ((-b) * t ^ 2 / 2)) :
    (-deriv (fun t ↦ exp ((-b) * t ^ 2 / 2)) t) / Rr = b * t := by
  subst eRr
  have hder : HasDerivAt (fun t ↦ exp ((-b) * t ^ 2 / 2)) _ t :=
    ((((hasDerivAt_id' _).fun_pow 2).const_mul (-b)).div_const 2).exp
  rw [hder.deriv]
  field_simp
  ring

/-- A block with the reliability Rr³ of three such oxides has the hazard rate 3·b·t at age t. -/
theorem hazard_rate_of_three_oxide_block_eq_three_mul_b_mul_t (t b Rr : ℝ) (ht : 0 < t) (hb : 0 < b) (eRr : Rr = exp ((-b) * t ^ 2 / 2)) :
    (-deriv (fun t ↦ (exp ((-b) * t ^ 2 / 2)) ^ 3) t) / Rr ^ 3 = 3 * b * t := by
  subst eRr
  have hder : HasDerivAt (fun t ↦ (exp ((-b) * t ^ 2 / 2)) ^ 3) _ t :=
    ((((hasDerivAt_id' _).fun_pow 2).const_mul (-b)).div_const 2).exp.fun_pow 3
  rw [hder.deriv]
  field_simp
  ring

/-- The time derivative of the given mean residual life in a stage with constant hazard rate lam is lam·ms − 1. -/
theorem deriv_mean_residual_life_in_constant_hazard_stage (t lam d M ms : ℝ) (ht : 0 < t) (hlam : 0 < lam) (hd : 0 < d) (hM : 0 < M)
    (ems : ms = 1 / lam + (M - 1 / lam) * exp ((-lam) * (d - t))) :
    deriv (fun t ↦ 1 / lam + (M - 1 / lam) * exp ((-lam) * (d - t))) t = lam * ms - 1 := by
  subst ems
  have hder : HasDerivAt (fun t ↦ 1 / lam + (M - 1 / lam) * exp ((-lam) * (d - t))) _ t :=
    ((((hasDerivAt_id' _).const_sub d).const_mul (-lam)).exp.const_mul (M - 1 / lam)).const_add (1 / lam)
  rw [hder.deriv]
  field_simp
  ring

end HazardRateAndMeanResidualLife
